import Mathlib

/-!
# Lit steady states and net gain in the Yamada laser model

A single-mode laser with a gain section and a saturable absorber follows the Yamada equations without spontaneous emission: dg/dt = gG·(A − g − g·s), dq/dt = gQ·(b − q − a·q·s), ds/dt = (g − q − 1)·s. Gain g and absorption q are in units of the cavity loss, time t in photon lifetimes, and photon density s in units of the value that halves the steady gain. A is the pump, b the absorber strength, a the saturation ratio; gG and gQ are the recovery rates of gain and absorber. At a lit steady state (s > 0), Gs, Qs and As are the gain, absorption and pump. The Jacobian there has the characteristic polynomial λ³ + c2·λ² + c1·λ + c0, and p and r are the relaxation rates of gain and absorption at fixed s.
-/

open Real

namespace LitSteadyStatesAndNetGain

/-- The pump As of a lit steady state with photon density s equals (a − 1 + b + u + b·(a − 1)/u)/a, where u = 1 + a·s is the saturation factor of the absorber. -/
theorem lit_state_pump_in_terms_of_absorber_saturation (s a b Qs Gs As : ℝ) (hs : 0 < s) (ha : 0 < a) (hb : 0 < b) (eQs : Qs = b / (1 + a * s))
    (eGs : Gs = 1 + Qs) (eAs : As = (1 + s) * Gs) :
    As = (a - 1 + b + (1 + a * s) + b * (a - 1) / (1 + a * s)) / a := by
  subst eAs eGs eQs
  field_simp
  ring

/-- At a lit steady state, the Routh–Hurwitz difference c2·c1 − c0 equals p·r·(p + r) + s·(gG²·As − gQ²·a·b). -/
theorem routh_hurwitz_difference_at_lit_state (s a b gG gQ Qs Gs As c0 p r c1 c2 : ℝ) (hs : 0 < s) (ha : 0 < a) (hb : 0 < b)
    (hgG : 0 < gG) (hgQ : 0 < gQ) (eQs : Qs = b / (1 + a * s)) (eGs : Gs = 1 + Qs)
    (eAs : As = (1 + s) * Gs)
    (ec0 : c0 = gG * gQ * s * (1 + a * s - b * (a - 1) / (1 + a * s)))
    (ep : p = gG * (1 + s)) (er : r = gQ * (1 + a * s))
    (ec1 : c1 = p * r + s * (gG * Gs - gQ * a * Qs)) (ec2 : c2 = p + r) :
    c2 * c1 - c0 = p * r * (p + r) + s * (gG ^ 2 * As - gQ ^ 2 * a * b) := by
  subst ec2 ec1 er ep ec0 eAs eGs eQs
  field_simp
  ring

/-- If gain and absorber share the recovery rate gG, the net gain n = g − q − 1 changes at the rate −gG·(1 + b − A + n) + gG·s·(a·q − g). -/
theorem net_gain_rate_for_equal_recovery_rates (g q s a b A gG : ℝ) (hg : 0 < g) (hq : 0 < q) (hs : 0 < s) (ha : 0 < a) (hb : 0 < b)
    (hA : 0 < A) (hgG : 0 < gG) :
    gG * (A - g - g * s) - gG * (b - q - a * q * s) = (-gG) * (1 + b - A + (g - q - 1)) + gG * s * (a * q - g) := by
  ring

end LitSteadyStatesAndNetGain
